import Mathlib

/-!
# Oxygen atoms between a vacuum-ultraviolet lamp window and a wafer

O₂ fills the gap of width H between a lamp window at z = 0 and a wafer at z = H. A photon flux I0 (photons per area and time) enters at the window and crosses the gap once, decaying as exp(−a·z), where a is the absorption coefficient to base e. Each absorbed photon makes two O atoms. These diffuse with coefficient D and are lost in the gas at a first-order rate equal to D·b², so b is the inverse diffusion length. The state is steady, depends on z alone, and has no gas flow along z. The window consumes no atoms, and the wafer absorbs every atom that arrives. Of the atoms born at z, the fraction cosh(b·z)/cosh(b·H) reaches the wafer. The atom density considered is the closed-form solution for a ≠ b.
-/

open Real

namespace OxygenAtomsBetweenAVacuumUltraviolet

/-- The derivative of exp(−a·z)·(a·cosh(b·z) + b·sinh(b·z)) with respect to z is −(a² − b²) times exp(−a·z)·cosh(b·z), the product of the light's attenuation and the z-dependent part of the fraction of atoms reaching the wafer. -/
theorem deriv_exp_mul_cosh_add_sinh (a b z : ℝ) (ha : 0 < a) (hb : 0 < b) (hz : 0 < z) :
    deriv (fun z ↦ exp ((-a) * z) * (a * cosh (b * z) + b * sinh (b * z))) z = (-(a ^ 2 - b ^ 2)) * exp ((-a) * z) * cosh (b * z) := by
  have hder : HasDerivAt (fun z ↦ exp ((-a) * z) * (a * cosh (b * z) + b * sinh (b * z))) _ z :=
    ((hasDerivAt_id' _).const_mul (-a)).exp.fun_mul ((((hasDerivAt_id' _).const_mul b).cosh.const_mul a).fun_add (((hasDerivAt_id' _).const_mul b).sinh.const_mul b))
  rw [hder.deriv]
  ring

/-- The closed-form O-atom density has zero slope at the window, z = 0. The equation is written with 1 added to both sides. -/
theorem atom_density_slope_zero_at_window (a b H I0 D : ℝ) (ha : 0 < a) (hb : 0 < b) (hH : 0 < H) (hI0 : 0 < I0) (hD : 0 < D)
    (hne : D * (a ^ 2 - b ^ 2) ≠ 0) :
    1 + deriv (fun z ↦ 2 * a * I0 / (D * (a ^ 2 - b ^ 2)) * ((exp ((-a) * H) + a / b * sinh (b * H)) * cosh (b * z) / cosh (b * H) - a / b * sinh (b * z) - exp ((-a) * z))) 0 = 1 := by
  have hder : HasDerivAt (fun z ↦ 2 * a * I0 / (D * (a ^ 2 - b ^ 2)) * ((exp ((-a) * H) + a / b * sinh (b * H)) * cosh (b * z) / cosh (b * H) - a / b * sinh (b * z) - exp ((-a) * z))) _ 0 :=
    ((((((hasDerivAt_id' _).const_mul b).cosh.const_mul (exp ((-a) * H) + a / b * sinh (b * H))).div_const (cosh (b * H))).fun_sub (((hasDerivAt_id' _).const_mul b).sinh.const_mul (a / b))).fun_sub ((hasDerivAt_id' _).const_mul (-a)).exp).const_mul (2 * a * I0 / (D * (a ^ 2 - b ^ 2)))
  rw [hder.deriv]
  simp only [Real.sinh_eq, Real.cosh_eq, Real.tanh_eq_sinh_div_cosh]
  field_simp
  ring

/-- The closed-form O-atom density vanishes at the wafer, z = H. The equation is written with 1 added to both sides. -/
theorem atom_density_zero_at_wafer (a b H I0 D : ℝ) (ha : 0 < a) (hb : 0 < b) (hH : 0 < H) (hI0 : 0 < I0) (hD : 0 < D)
    (hne : D * (a ^ 2 - b ^ 2) ≠ 0) :
    1 + 2 * a * I0 / (D * (a ^ 2 - b ^ 2)) * ((exp ((-a) * H) + a / b * sinh (b * H)) * cosh (b * H) / cosh (b * H) - a / b * sinh (b * H) - exp ((-a) * H)) = 1 := by
  field_simp
  ring

end OxygenAtomsBetweenAVacuumUltraviolet
